import Mathlib

/-!
# Point dopant with a sharp cutoff in k space: two derivatives for the density and the central potential

An immobile point ion of charge q sits at the origin of an infinite medium of uniform permittivity ε without mobile charge (SI units, potential zero at infinity). Only its Fourier components with wave number below a cutoff k_c are kept, with unchanged weight. The variable u = k_c·r is the scaled distance from the ion, r being the distance itself.

The filtered number density is ν = k_c³/(2π²) · (sin u − u cos u)/u³, so its sign is that of sin u − u cos u. By Coulomb's law, a spherical shell between u and u + du contributes q·k_c/(2π²ε) · (sin u − u cos u)/u² du to the potential at the centre. These expressions are taken as given. The theorems prove two derivatives, used to locate the density's first sign change and to sum the shell contributions.
-/

open Real

namespace PointDopantWithASharpCutoff

/-- For u > 0, the factor sin u − u cos u, which sets the sign of the filtered density, has derivative u sin u with respect to u. -/
theorem deriv_density_sign_factor (u : ℝ) (hu : 0 < u) :
    deriv (fun u ↦ sin u - u * cos u) u = u * sin u := by
  have hder : HasDerivAt (fun u ↦ sin u - u * cos u) _ u :=
    (hasDerivAt_id' _).sin.fun_sub ((hasDerivAt_id' _).fun_mul (hasDerivAt_id' _).cos)
  rw [hder.deriv]
  ring

/-- For u > 0, the derivative of −(sin u)/u with respect to u is (sin u − u cos u)/u². This is a shell's contribution to the central potential per unit u, in units of q·k_c/(2π²ε). -/
theorem antiderivative_of_shell_contribution_to_central_potential (u : ℝ) (hu : 0 < u) :
    deriv (fun u ↦ (-sin u) / u) u = (sin u - u * cos u) / u ^ 2 := by
  have hder : HasDerivAt (fun u ↦ (-sin u) / u) _ u :=
    (hasDerivAt_id' _).sin.fun_neg.fun_div (hasDerivAt_id' _) (by positivity)
  rw [hder.deriv]
  ring

end PointDopantWithASharpCutoff
